import Mathlib

/-!
# Directional dispersion of a transverse optical doublet in a zinc blende model

In a harmonic model of a zinc blende crystal, the squared frequencies of the transverse optical doublet near Γ are ω_TO² + q²(a + gμ), with q the length of the wavevector and a and g constants of the model. For a unit direction n of the wavevector, μ is an eigenvalue of diag(n_x², n_y², n_z²) restricted to the plane perpendicular to n. The larger eigenvalue is Mv, the smaller one mv.

The squares n_x², n_y², n_z² have the sum 1, the sum of pairwise products pm = (mv + Mv)/2 and the product rm = mv·Mv/3. They are the roots of x³ − x² + pm·x − rm. The value m1 = 3Mv(1 − 2Mv) is a zero of this cubic's discriminant as a function of mv. The angle ph replaces the smaller eigenvalue through mv = m1 sin²(ph) in the integral over directions at fixed Mv.
-/

open Real

namespace DirectionalDispersionOfATransverseOptical

/-- The Jacobian determinant of the pairwise-product sum (mv + Mv)/2 and the product mv·Mv/3 with respect to the eigenvalues (mv, Mv) is (mv − Mv)/6. -/
theorem jacobian_of_pair_sum_and_product_in_eigenvalues (Mv mv : ℝ) (hMv : 0 < Mv) (hmv : 0 < mv) :
    deriv (fun mv ↦ (mv + Mv) / 2) mv * deriv (fun Mv ↦ mv * Mv / 3) Mv - deriv (fun Mv ↦ (mv + Mv) / 2) Mv * deriv (fun mv ↦ mv * Mv / 3) mv = (mv - Mv) / 6 := by
  have hder1 : HasDerivAt (fun mv ↦ (mv + Mv) / 2) _ mv :=
    ((hasDerivAt_id' _).add_const Mv).div_const 2
  have hder2 : HasDerivAt (fun Mv ↦ mv * Mv / 3) _ Mv :=
    ((hasDerivAt_id' _).const_mul mv).div_const 3
  have hder3 : HasDerivAt (fun Mv ↦ (mv + Mv) / 2) _ Mv :=
    ((hasDerivAt_id' _).const_add mv).div_const 2
  have hder4 : HasDerivAt (fun mv ↦ mv * Mv / 3) _ mv :=
    ((hasDerivAt_id' _).mul_const Mv).div_const 3
  rw [hder1.deriv, hder2.deriv, hder3.deriv, hder4.deriv]
  ring

/-- The discriminant of the cubic for the squared direction components, written in the two eigenvalues, equals (3Mv(1 − 2Mv) − mv)(Mv − 3mv + 6mv²)/12. -/
theorem discriminant_factored_in_eigenvalues (Mv mv pm rm : ℝ) (hMv : 0 < Mv) (hmv : 0 < mv) (epm : pm = (mv + Mv) / 2)
    (erm : rm = mv * Mv / 3) :
    pm ^ 2 - 4 * pm ^ 3 - 4 * rm + 18 * pm * rm - 27 * rm ^ 2 = (3 * Mv * (1 - 2 * Mv) - mv) * (Mv - 3 * mv + 6 * mv ^ 2) / 12 := by
  subst erm epm
  ring

/-- At mv = m1, the factor Mv − 3mv + 6mv² of the discriminant takes the value 8Mv(3Mv − 1)³. -/
theorem quadratic_discriminant_factor_at_m1 (Mv m1 : ℝ) (hMv : 0 < Mv) (em1 : m1 = 3 * Mv * (1 - 2 * Mv)) :
    Mv - 3 * m1 + 6 * m1 ^ 2 = 8 * Mv * (3 * Mv - 1) ^ 3 := by
  subst em1
  ring

/-- At Mv = 1/2, the integrand over ph for the distribution of the larger eigenvalue over directions equals 24 for every positive ph at which its square root is nonzero. -/
theorem angular_integrand_at_largest_eigenvalue_one_half (ph : ℝ) (hph : 0 < ph)
    (hne : √(1 / 2 * (1 / 2 - 3 * (3 * (1 / 2) * (1 - 2 * (1 / 2)) * (sin ph) ^ 2) + 6 * (3 * (1 / 2) * (1 - 2 * (1 / 2)) * (sin ph) ^ 2) ^ 2)) ≠ 0) :
    24 * (1 / 2 - 3 * (1 / 2) * (1 - 2 * (1 / 2)) * (sin ph) ^ 2) / √(1 / 2 * (1 / 2 - 3 * (3 * (1 / 2) * (1 - 2 * (1 / 2)) * (sin ph) ^ 2) + 6 * (3 * (1 / 2) * (1 - 2 * (1 / 2)) * (sin ph) ^ 2) ^ 2)) = 24 := by
  norm_num

end DirectionalDispersionOfATransverseOptical
